import Mathlib

/-!
# Birge–Sponer extrapolation of vibrational levels to the dissociation limit

The Birge–Sponer extrapolation estimates a diatomic molecule's dissociation limit from its vibrational spacings. Energies are wavenumbers; rotation is ignored. The levels are assumed to follow the Morse law G(v) = W(v+½) − B(v+½)², with limit Dₑ = W²/(4B). W is the harmonic wavenumber ωₑ, and B the anharmonicity constant ωₑxₑ. Gx is G(x) at real quantum number x, vd = W/(2B) − ½, and u is the mean quantum number of two neighbouring levels.

The last observed level is n, with last spacing Dl = G(n) − G(n−1); in the renumbering theorem, n is instead the shift of all labels.

In a cubic variant of the law, t and s are v and vd minus the last observed quantum number. The energy above that level is fs, the Morse value B(2st−t²) minus Y·cub, where Y > 0 and cub = t(t+1)(t+2).
-/

open Real

namespace BirgeSponerExtrapolationOfVibrationalLevels

/-- The binding energy Dₑ − G(x) of a Morse level equals B(vd − x)². -/
theorem morse_binding_energy_eq_square (W B x Gx vd : ℝ) (hW : 0 < W) (hB : 0 < B) (hx : 0 < x)
    (eGx : Gx = W * (x + 1 / 2) - B * (x + 1 / 2) ^ 2) (evd : vd = W / (2 * B) - 1 / 2) :
    W ^ 2 / (4 * B) - Gx = B * (vd - x) ^ 2 := by
  subst evd eGx
  field_simp
  ring

/-- The Morse spacing G(u + ½) − G(u − ½) is linear in u, with intercept W − B and slope −2B. -/
theorem morse_spacing_linear (W B u : ℝ) (hW : 0 < W) (hB : 0 < B) (hu : 0 < u) :
    W * (u + 1 / 2 + 1 / 2) - B * (u + 1 / 2 + 1 / 2) ^ 2 - (W * (u - 1 / 2 + 1 / 2) - B * (u - 1 / 2 + 1 / 2) ^ 2) = W - B - 2 * B * u := by
  ring

/-- The derivative of the Morse term value G with respect to the real quantum number x is 2B(vd − x). -/
theorem morse_term_value_deriv (W B x vd : ℝ) (hW : 0 < W) (hB : 0 < B) (hx : 0 < x) (evd : vd = W / (2 * B) - 1 / 2) :
    deriv (fun x ↦ W * (x + 1 / 2) - B * (x + 1 / 2) ^ 2) x = 2 * B * (vd - x) := by
  subst evd
  have hder : HasDerivAt (fun x ↦ W * (x + 1 / 2) - B * (x + 1 / 2) ^ 2) _ x :=
    (((hasDerivAt_id' _).add_const (1 / 2)).const_mul W).fun_sub ((((hasDerivAt_id' _).add_const (1 / 2)).fun_pow 2).const_mul B)
  rw [hder.deriv]
  field_simp
  ring

/-- The binding energy Dₑ − G(n) of Morse level n equals (Dl − B)²/(4B), where Dl is the spacing between levels n − 1 and n. -/
theorem binding_energy_from_last_spacing (W B n Dl : ℝ) (hW : 0 < W) (hB : 0 < B) (hn : 0 < n)
    (eDl : Dl = W * (n + 1 / 2) - B * (n + 1 / 2) ^ 2 - (W * (n - 1 + 1 / 2) - B * (n - 1 + 1 / 2) ^ 2)) :
    (Dl - B) ^ 2 / (4 * B) = W ^ 2 / (4 * B) - (W * (n + 1 / 2) - B * (n + 1 / 2) ^ 2) := by
  subst eDl
  field_simp
  ring

/-- Replacing W by W + 2nB at fixed B, which corresponds to raising all vibrational labels by n, changes the inferred dissociation energy from v = 0, D₀ = (W − B)²/(4B), by nB(2vd + n). -/
theorem dissociation_energy_shift_under_renumbering (W B n vd : ℝ) (hW : 0 < W) (hB : 0 < B) (hn : 0 < n) (evd : vd = W / (2 * B) - 1 / 2) :
    (W + 2 * n * B - B) ^ 2 / (4 * B) - (W - B) ^ 2 / (4 * B) = n * B * (2 * vd + n) := by
  subst evd
  field_simp
  ring

/-- The factor t(t + 1)(t + 2) of the cubic correction grows by 3(t + 1)(t + 2) from level t to level t + 1. -/
theorem cubic_term_forward_difference (t cub : ℝ) (ht : 0 < t) (ecub : cub = t * (t + 1) * (t + 2)) :
    (t + 1) * (t + 1 + 1) * (t + 1 + 2) - cub = 3 * (t + 1) * (t + 2) := by
  subst ecub
  ring

/-- For any t > 0, the linearly extrapolated binding energy Bs² of the last observed level exceeds the energy fs of the cubic law by B(s − t)² + Y·t(t + 1)(t + 2). -/
theorem linear_binding_energy_sub_cubic_level (s B t Y cub fs : ℝ) (hs : 0 < s) (hB : 0 < B) (ht : 0 < t) (hY : 0 < Y)
    (ecub : cub = t * (t + 1) * (t + 2)) (efs : fs = B * (2 * s * t - t ^ 2) - Y * cub) :
    B * s ^ 2 - fs = B * (s - t) ^ 2 + Y * cub := by
  subst efs ecub
  ring

end BirgeSponerExtrapolationOfVibrationalLevels
